import Mathlib

/-!
# Two parallel bars with internal stress under a fixed load

Two linear elastic bars in parallel connect a fixed plate to a plate that moves along the bars. Their stiffnesses are k1 and k2, and their stress-free elongations are lam·d1 and lam·d2, where the factor lam scales the reference values d1 and d2. A fixed force m·f pulls the moving plate, where the factor m scales the reference force f. All these quantities are taken as positive.

X is the displacement of the moving plate, equal to the total elongation of each bar, and is given by X = (m·f + lam·(k1·d1 + k2·d2))/(k1 + k2). Ub is the elastic energy of the two bars together. The potential energy of the loading device is −m·f·X, and the total potential energy is the sum of Ub and this device energy.
-/

open Real

namespace TwoParallelBarsWithInternalStress

/-- At the plate displacement X, the elastic forces in the two bars add up to the applied force m·f. -/
theorem bar_forces_balance_applied_force (k1 k2 d1 d2 f lam m X : ℝ) (hk1 : 0 < k1) (hk2 : 0 < k2) (hd1 : 0 < d1) (hd2 : 0 < d2)
    (hf : 0 < f) (hlam : 0 < lam) (hm : 0 < m)
    (eX : X = (m * f + lam * (k1 * d1 + k2 * d2)) / (k1 + k2)) :
    k1 * (X - lam * d1) + k2 * (X - lam * d2) = m * f := by
  subst eX
  field_simp
  ring

/-- The elastic energy of the bars at the displacement X is the sum of a term quadratic in the applied force and a term quadratic in the difference of the stress-free elongations. It contains no product of the force with the stress-free elongations. -/
theorem elastic_energy_eq_load_part_add_internal_part (k1 k2 d1 d2 f lam m X Ub : ℝ) (hk1 : 0 < k1) (hk2 : 0 < k2) (hd1 : 0 < d1)
    (hd2 : 0 < d2) (hf : 0 < f) (hlam : 0 < lam) (hm : 0 < m)
    (eX : X = (m * f + lam * (k1 * d1 + k2 * d2)) / (k1 + k2))
    (eUb : Ub = k1 * (X - lam * d1) ^ 2 / 2 + k2 * (X - lam * d2) ^ 2 / 2) :
    Ub = m ^ 2 * f ^ 2 / (2 * (k1 + k2)) + lam ^ 2 * k1 * k2 * (d1 - d2) ^ 2 / (2 * (k1 + k2)) := by
  subst eUb eX
  field_simp
  ring

/-- Take the total potential energy at the displacement X, which itself varies with m, and differentiate it with respect to the load factor m at fixed lam. Multiplied by m, this derivative equals the potential energy of the loading device, −m·f·X. -/
theorem load_factor_mul_deriv_total_energy_eq_device_energy (k1 k2 d1 d2 f lam m X : ℝ) (hk1 : 0 < k1) (hk2 : 0 < k2) (hd1 : 0 < d1) (hd2 : 0 < d2)
    (hf : 0 < f) (hlam : 0 < lam) (hm : 0 < m)
    (eX : X = (m * f + lam * (k1 * d1 + k2 * d2)) / (k1 + k2)) :
    m * deriv (fun m ↦ k1 * ((m * f + lam * (k1 * d1 + k2 * d2)) / (k1 + k2) - lam * d1) ^ 2 / 2 + k2 * ((m * f + lam * (k1 * d1 + k2 * d2)) / (k1 + k2) - lam * d2) ^ 2 / 2 - m * f * ((m * f + lam * (k1 * d1 + k2 * d2)) / (k1 + k2))) m = (-m) * f * X := by
  subst eX
  have hder : HasDerivAt (fun m ↦ k1 * ((m * f + lam * (k1 * d1 + k2 * d2)) / (k1 + k2) - lam * d1) ^ 2 / 2 + k2 * ((m * f + lam * (k1 * d1 + k2 * d2)) / (k1 + k2) - lam * d2) ^ 2 / 2 - m * f * ((m * f + lam * (k1 * d1 + k2 * d2)) / (k1 + k2))) _ m :=
    (((((((((hasDerivAt_id' _).mul_const f).add_const (lam * (k1 * d1 + k2 * d2))).div_const (k1 + k2)).sub_const (lam * d1)).fun_pow 2).const_mul k1).div_const 2).fun_add ((((((((hasDerivAt_id' _).mul_const f).add_const (lam * (k1 * d1 + k2 * d2))).div_const (k1 + k2)).sub_const (lam * d2)).fun_pow 2).const_mul k2).div_const 2)).fun_sub (((hasDerivAt_id' _).mul_const f).fun_mul ((((hasDerivAt_id' _).mul_const f).add_const (lam * (k1 * d1 + k2 * d2))).div_const (k1 + k2)))
  rw [hder.deriv]
  grind

end TwoParallelBarsWithInternalStress
